import Mathlib

/-!
# The test-charge dielectric function of jellium from the Dyson equation

Jellium, electrons in a rigid uniform positive background, responds linearly to a weak potential of wave number q and frequency ω (Hartree atomic units). Here vv is the Coulomb kernel v = 4π/q², and gg is the local-field factor G, defined through the exchange-correlation kernel f_xc = −vG, so vv − vv·gg is v + f_xc. The symbol cc is the Kohn–Sham density response χ₀, and chis is the interacting response χ. The premise is the solved Dyson equation χ = χ₀/(1 − (v + f_xc)χ₀).

The test-charge dielectric function ε = 1/(1 + vχ) is the ratio of the external potential to the external plus induced Hartree potential. The test-electron function ε_te = 1 − (1 − G)vχ₀ is its ratio to the change in the Kohn–Sham potential. Both theorems take v, G and χ₀ real and positive, with ε_te and 1 + vχ non-zero.
-/

open Real

namespace TheTestChargeDielectricFunctionOf

/-- For positive v, G and χ₀, with χ given by the Dyson equation, the test-charge dielectric function ε = 1/(1 + vχ) equals 1 − vχ₀/(1 + Gvχ₀). -/
theorem test_charge_dielectric_function_from_kohn_sham_response (vv gg cc chis : ℝ) (hvv : 0 < vv) (hgg : 0 < gg) (hcc : 0 < cc)
    (hne : 1 - (vv - vv * gg) * cc ≠ 0) (hne1 : 1 + vv * chis ≠ 0)
    (echis : chis = cc / (1 - (vv - vv * gg) * cc)) :
    1 / (1 + vv * chis) = 1 - vv * cc / (1 + gg * vv * cc) := by
  subst echis
  grind

/-- For positive v, G and χ₀, with χ given by the Dyson equation, the test-charge dielectric function ε = 1/(1 + vχ) equals the test-electron function ε_te = 1 − (1 − G)vχ₀ divided by 1 + Gvχ₀. -/
theorem test_charge_eq_test_electron_div_local_field_denominator (vv gg cc chis : ℝ) (hvv : 0 < vv) (hgg : 0 < gg) (hcc : 0 < cc)
    (hne : 1 - (vv - vv * gg) * cc ≠ 0) (hne1 : 1 + vv * chis ≠ 0)
    (echis : chis = cc / (1 - (vv - vv * gg) * cc)) :
    1 / (1 + vv * chis) = (1 - (1 - gg) * vv * cc) / (1 + gg * vv * cc) := by
  subst echis
  grind

end TheTestChargeDielectricFunctionOf
